import Mathlib

/-!
# Field energy of a memory cell capacitor and its plate voltage

A memory cell stores one of two states in a capacitor. The storage electrode is at potential 0 in the lower state and at the supply voltage Vd in the upper state. The other electrode, the plate, is at the potential Vp in both states. All potentials are measured from ground. Cs is the capacitance of the cell capacitor, the same in both states. The dielectric has constant permittivity and contains no charge, and the electrodes have equal work functions. The voltage across the dielectric is then −Vp in the lower state and Vd − Vp in the upper state, and the field energy is Cs/2 times the square of this voltage. The probability that the cell is in the upper state is p.
-/

open Real

namespace FieldEnergyOfAMemoryCell

/-- The field energy of the upper state minus that of the lower state equals Cs · Vd · (Vd − 2 · Vp) / 2. -/
theorem upper_sub_lower_field_energy (Vd Cs Vp : ℝ) (hVd : 0 < Vd) (hCs : 0 < Cs) :
    Cs * (Vd - Vp) ^ 2 / 2 - Cs * Vp ^ 2 / 2 = Cs * Vd * (Vd - 2 * Vp) / 2 := by
  ring

/-- The mean field energy of the cell, weighted with probability p for the upper state and 1 − p for the lower, equals Cs/2 times the sum of (Vp − p · Vd)² and p · (1 − p) · Vd². -/
theorem mean_field_energy_eq_completed_square (Vd Cs Vp p : ℝ) (hVd : 0 < Vd) (hCs : 0 < Cs) (hp : 0 < p) :
    (1 - p) * Cs * Vp ^ 2 / 2 + p * Cs * (Vd - Vp) ^ 2 / 2 = Cs / 2 * ((Vp - p * Vd) ^ 2 + p * (1 - p) * Vd ^ 2) := by
  ring

end FieldEnergyOfAMemoryCell
